import Mathlib

/-!
# Rigid bent XY₂ rotor: moment of inertia and mass dependence of the ratio B/A

A rigid rotor has the Hamiltonian H = A Ja² + B Jb² + C Jc², with rotational constants A > B > C, written Ax, Bx, Cx. For large angular momentum J, its two lowest levels form a tunnelling doublet, and small oscillations about the c axis have frequency ν = J√[4(A − C)(B − C)].

For a bent, symmetric XY₂ molecule, ma is the mass of the central atom X, mb the mass of each Y atom, rr the X–Y bond length and th the Y–X–Y angle in radians. The total mass is M = ma + 2·mb. The shape ratio ρ = (ma/M)/tan²(th/2) is assumed below 1, so the twofold axis is the b axis and ρ = B/A. This ratio sets the doublet's tunnelling exponent. The a axis lies in the molecular plane, perpendicular to the twofold axis, through the centre of mass.
-/

open Real

namespace RigidBentXyRotorMomentOf

/-- For positive rotational constants, (A + B − 2C)² − (A − B)² equals 4(A − C)(B − C), the expression under the square root in the oscillation frequency ν. -/
theorem rotational_constants_difference_of_squares (Ax Bx Cx : ℝ) (hAx : 0 < Ax) (hBx : 0 < Bx) (hCx : 0 < Cx) :
    (Ax + Bx - 2 * Cx) ^ 2 - (Ax - Bx) ^ 2 = 4 * (Ax - Cx) * (Bx - Cx) := by
  ring

/-- With X at distance d = 2·mb·rr·cos(th/2)/M from the a axis and each Y at distance rr·cos(th/2) − d, the sum of mass times squared distance over the three atoms is Ia = (2·ma·mb/M)·rr²·cos²(th/2). -/
theorem moment_of_inertia_about_a_axis (ma mb rr th : ℝ) (hma : 0 < ma) (hmb : 0 < mb) (hrr : 0 < rr) (hth : 0 < th) :
    ma * (2 * mb * rr * cos (th / 2) / (ma + 2 * mb)) ^ 2 + 2 * mb * (rr * cos (th / 2) - 2 * mb * rr * cos (th / 2) / (ma + 2 * mb)) ^ 2 = 2 * ma * mb / (ma + 2 * mb) * rr ^ 2 * (cos (th / 2)) ^ 2 := by
  field_simp
  ring

/-- At fixed outer mass and bond angle, the logarithmic derivative of the shape ratio with respect to the central mass is ma·∂(ln ρ)/∂ma = 2·mb/M. -/
theorem shape_ratio_log_derivative_in_central_mass (ma mb th : ℝ) (hma : 0 < ma) (hmb : 0 < mb) (hth : 0 < th)
    (hne : (tan (th / 2)) ^ 2 ≠ 0) :
    ma * deriv (fun ma ↦ log (ma / (ma + 2 * mb) / (tan (th / 2)) ^ 2)) ma = 2 * mb / (ma + 2 * mb) := by
  have hder : HasDerivAt (fun ma ↦ log (ma / (ma + 2 * mb) / (tan (th / 2)) ^ 2)) _ ma :=
    (((hasDerivAt_id' _).fun_div ((hasDerivAt_id' _).add_const (2 * mb)) (by positivity)).div_const ((tan (th / 2)) ^ 2)).log (by positivity)
  rw [hder.deriv]
  grind

/-- At fixed central mass and bond angle, the logarithmic derivative of the shape ratio with respect to the common mass of the two outer atoms is mb·∂(ln ρ)/∂mb = −2·mb/M. -/
theorem shape_ratio_log_derivative_in_outer_mass (ma mb th : ℝ) (hma : 0 < ma) (hmb : 0 < mb) (hth : 0 < th)
    (hne : (tan (th / 2)) ^ 2 ≠ 0) :
    mb * deriv (fun mb ↦ log (ma / (ma + 2 * mb) / (tan (th / 2)) ^ 2)) mb = (-2) * mb / (ma + 2 * mb) := by
  have hder : HasDerivAt (fun mb ↦ log (ma / (ma + 2 * mb) / (tan (th / 2)) ^ 2)) _ mb :=
    (((hasDerivAt_const _ ma).fun_div (((hasDerivAt_id' _).const_mul 2).const_add ma) (by positivity)).div_const ((tan (th / 2)) ^ 2)).log (by positivity)
  rw [hder.deriv]
  grind

end RigidBentXyRotorMomentOf
